# If $M = WS$ with $W$ unitary and $S$ positive definite, then $\det W = \det M/|\det M|$

On a finite k-mesh, the overlap matrices between the cell-periodic parts of the Bloch functions at neighbouring points are in general not unitary. If I multiply them around a closed loop, the modulus of the determinant shrinks with every link. If I first replace each matrix by its unitary part, I no longer know that I have kept the phase, or that the answer is independent of the gauge in which the bands were delivered. Two programs could then read different total Berry phases of a group of bands from the same overlaps.

I believe that nothing of the sort happens. For $M = WS$, with $W$ unitary and $S$ positive definite, $\det W$ should be exactly the phase of $\det M$, and unitary gauge changes $U$, $V$ of the two frames should turn the factors into $U^\dagger W V$ and $V^\dagger S V$. Can someone show me each step, together with a proof that a machine has checked?

## From one link to a closed loop

Both claims are true, and the unitary part is also unique, which is what entitles us to speak of "the" unitary part. Let $M$, $W$ and $S$ be complex $m\times m$ matrices with $M = WS$, as above.

**Determinants.** Taking the determinant of $W^\dagger W = 1$ gives $\overline{\det W}\,\det W = 1$, so $|\det W| = 1$. The determinant of a positive definite matrix is a positive real number. From $\det M = \det W\,\det S$ it follows that

$$|\det M| = \det S > 0, \qquad \det W = \frac{\det M}{\det S} = \frac{\det M}{|\det M|}.$$

**Gauge change.** Let $U$ and $V$ be unitary. Inserting $VV^\dagger = 1$ between the factors gives

$$U^\dagger M V = U^\dagger W\,(VV^\dagger)\,S V = (U^\dagger W V)(V^\dagger S V).$$

The first factor is unitary, because $(U^\dagger W V)^\dagger (U^\dagger W V) = V^\dagger W^\dagger U U^\dagger W V = 1$. The second is Hermitian, and for $x \neq 0$ we have $x^\dagger V^\dagger S V x = (Vx)^\dagger S (Vx) > 0$, since $Vx \neq 0$.

The place to slip here is the choice of identity to insert. With $UU^\dagger$ in the middle, the product reads $(U^\dagger W U)(U^\dagger S V)$. This is a correct equation, but its second factor is in general not even Hermitian. With $S$ on the right, the positive factor belongs to the right-hand frame and transforms with $V$ alone.

**Uniqueness.** Let $Y \neq 0$, and let $v_i$ be the column vector with entries $\overline{Y_{ia}}$. Then

$$\operatorname{tr}(Y S Y^\dagger) = \sum_i v_i^\dagger S v_i > 0,$$

because at least one row of $Y$ is nonzero. Now take a unitary $X \neq W$ and set $Y = X - W$:

$$0 < \operatorname{tr}(XSX^\dagger) - \operatorname{tr}(XSW^\dagger) - \operatorname{tr}(WSX^\dagger) + \operatorname{tr}(WSW^\dagger).$$

By cyclicity the first and last terms both equal $\operatorname{tr} S$. The third trace is $\operatorname{tr}(X^\dagger W S) = \operatorname{tr}(X^\dagger M)$, and the second is its complex conjugate. Hence $0 < 2\operatorname{tr} S - 2\operatorname{Re}\operatorname{tr}(X^\dagger M)$. Since $W^\dagger M = S$, this says

$$\operatorname{Re}\operatorname{tr}(X^\dagger M) < \operatorname{Re}\operatorname{tr}(W^\dagger M).$$

If $M$ had two different unitary factors, each would strictly beat the other, which is impossible. So $W$ is unique, and $S = W^\dagger M$ is then unique too.

**The loop.** Let $M_k$, for $k = 0,\dots,N-1$, be the overlap matrix between points $k$ and $k+1$, and let every $M_k$ be invertible. Point $N$ closes the loop. If it is the same point as point $0$, the same cell-periodic functions are used there. If it is point $0$ shifted by a reciprocal lattice vector $G$, the functions at point $N$ are those at point $0$ multiplied by $e^{-iG\cdot r}$, and the last overlap must contain this factor. Choose a gauge $U_k$ with $U_N = U_0$, and let $W_k$ be the unitary factor of $U_k^\dagger M_k U_{k+1}$. Write $u_k = \det U_k$, which has modulus one. The determinant formula gives

$$\det W_k = \overline{u_k}\,\frac{\det M_k}{|\det M_k|}\,u_{k+1}.$$

In the product over $k$, periodicity gives $\prod_k u_{k+1} = \prod_k u_k$, so the gauge factors combine to $\prod_k |u_k|^2 = 1$. What remains is

$$\prod_{k=0}^{N-1}\det W_k = \prod_{k=0}^{N-1}\frac{\det M_k}{|\det M_k|}.$$

For an isolated group of bands of a single-particle Hamiltonian on a finite mesh, the argument of this product is, up to a sign convention and modulo $2\pi$, the discretised Berry phase of the group. Your two programs therefore agree on this total phase, up to those conventions. The formula says nothing about the phases of the individual eigenvalues of the matrix product around the loop.

## Overlaps and gauges as Lean objects

The band index runs over a finite type `m`, which may be empty. The structure `IsPolar M W S` records three facts: `W` lies in `unitaryGroup m ℂ`, `S` is positive definite (`S.PosDef`, which includes being Hermitian), and `M = W * S`. The dagger is written `ᴴ`, and `(‖M.det‖ : ℂ)` is the modulus of the determinant, regarded as a complex number.

- `IsPolar.det_positive_part` and `IsPolar.det_unitary_part` state $\det S = |\det M|$, $\det M \neq 0$ and $\det W = \det M/|\det M|$.
- `IsPolar.gauge` says that the transformed matrices again satisfy `IsPolar`.
- `IsPolar.trace_lt` is the strict trace inequality, and `IsPolar.unique` is the uniqueness of both factors.
- `loop_phase_gauge_invariant` is the loop formula. Its matrices are indexed by natural numbers, the links are those with `k < N`, and the hypothesis `hloop : U N = U 0` makes the gauge periodic. Its `W k` and `S k` are the factors found after the gauge change, while `M k` is the overlap before it.

The polar decomposition theorem supplies such factors for every invertible matrix. Here they are given as a hypothesis, and their existence is not derived. Physically, the hypothesis excludes a singular overlap, in which some nonzero combination of the cell-periodic functions at one point is orthogonal to all those of the group at the neighbouring point. This can happen when the mesh is too coarse or when the group is not isolated.

The matrices are arbitrary complex ones and are not built from Bloch states. In particular, nothing forces the singular values to be at most one, as they are for overlaps of orthonormal frames. The example in `isPolar_witness` has singular values $2$ and $1$. Dividing $M$ and $S$ by $2$ gives values allowed for orthonormal frames, $1$ and $1/2$, with $\det M = -i/2$ and the same $\det W = -i$. The limit of a dense mesh is not treated.

The unitary part could also have been modelled as a function of $M$, namely $W = M(M^\dagger M)^{-1/2}$ for invertible $M$. Existence would then have to be proved, by showing that this expression is unitary, and the statements would need matrix square roots and an invertibility hypothesis. The relation used here needs no square root and implies that $M$ is invertible, and it applies to factors obtained by any numerical method, provided that they satisfy the three conditions exactly.

```lean
import Mathlib

open Matrix
open scoped ComplexOrder

namespace OverlapPolar

variable {m : Type*} [Fintype m] [DecidableEq m]

/-- The overlap matrix `M` is the product of a unitary matrix `W` and a positive definite
matrix `S`. -/
structure IsPolar (M W S : Matrix m m ℂ) : Prop where
  unitary : W ∈ unitaryGroup m ℂ
  posDef : S.PosDef
  factor : M = W * S

/-- The determinant of a unitary matrix times its complex conjugate is one. -/
theorem star_det_mul_det {U : Matrix m m ℂ} (hU : U ∈ unitaryGroup m ℂ) :
    star U.det * U.det = 1 := by
  have h := congrArg Matrix.det (mem_unitaryGroup_iff'.mp hU)
  rwa [det_mul, star_eq_conjTranspose, det_conjTranspose, det_one] at h

/-- The determinant of a unitary matrix is a pure phase: its modulus is one. -/
theorem norm_det {U : Matrix m m ℂ} (hU : U ∈ unitaryGroup m ℂ) : ‖U.det‖ = 1 := by
  have h := congrArg norm (star_det_mul_det hU)
  rw [norm_mul, norm_star, norm_one] at h
  refine (mul_self_eq_one_iff.mp h).resolve_right ?_
  intro h2
  linarith [norm_nonneg U.det]

/-- If `M = W S` with `W` unitary and `S` positive definite, then the determinant of `S` is the
modulus of the determinant of `M`. -/
theorem IsPolar.det_positive_part {M W S : Matrix m m ℂ} (h : IsPolar M W S) :
    S.det = (‖M.det‖ : ℂ) := by
  rw [h.factor, det_mul, norm_mul, norm_det h.unitary, one_mul]
  -- the determinant of `S` is a positive real number
  have hp := Complex.lt_def.mp h.posDef.det_pos
  have hr : 0 < S.det.re := by simpa using hp.1
  have hs : S.det = (S.det.re : ℂ) :=
    Complex.ext (by simp) (by simpa using hp.2.symm)
  rw [hs, Complex.norm_real, Real.norm_of_nonneg hr.le]

/-- An overlap matrix `M = W S`, with `W` unitary and `S` positive definite, has nonzero
determinant, and the determinant of `W` is the phase `det M / |det M|`. -/
theorem IsPolar.det_unitary_part {M W S : Matrix m m ℂ} (h : IsPolar M W S) :
    M.det ≠ 0 ∧ W.det = M.det / (‖M.det‖ : ℂ) := by
  have hs : S.det ≠ 0 := h.posDef.det_pos.ne'
  have hw : W.det ≠ 0 :=
    norm_ne_zero_iff.mp (by rw [norm_det h.unitary]; exact one_ne_zero)
  constructor
  · rw [h.factor, det_mul]
    exact mul_ne_zero hw hs
  · rw [← h.det_positive_part, h.factor, det_mul, mul_div_assoc, div_self hs, mul_one]

/-- Let `M = W S` with `W` unitary and `S` positive definite. Under unitary gauge changes `U` and
`V` of the two frames, the overlap matrix `Uᴴ M V` has the unitary factor `Uᴴ W V` and the positive
definite factor `Vᴴ S V`. -/
theorem IsPolar.gauge {M W S U V : Matrix m m ℂ} (h : IsPolar M W S)
    (hU : U ∈ unitaryGroup m ℂ) (hV : V ∈ unitaryGroup m ℂ) :
    IsPolar (Uᴴ * M * V) (Uᴴ * W * V) (Vᴴ * S * V) := by
  have hU1 : U * Uᴴ = 1 := mem_unitaryGroup_iff.mp hU
  have hV1 : V * Vᴴ = 1 := mem_unitaryGroup_iff.mp hV
  have hV2 : Vᴴ * V = 1 := mem_unitaryGroup_iff'.mp hV
  have hW2 : Wᴴ * W = 1 := mem_unitaryGroup_iff'.mp h.unitary
  refine ⟨?_, ?_, ?_⟩
  · rw [mem_unitaryGroup_iff', star_eq_conjTranspose]
    calc (Uᴴ * W * V)ᴴ * (Uᴴ * W * V) = Vᴴ * (Wᴴ * (U * Uᴴ) * W) * V := by
          simp only [conjTranspose_mul, conjTranspose_conjTranspose, Matrix.mul_assoc]
      _ = 1 := by rw [hU1, Matrix.mul_one, hW2, Matrix.mul_one, hV2]
  · refine h.posDef.conjTranspose_mul_mul_same ?_
    intro x y hxy
    have h2 := congrArg (fun z => Vᴴ *ᵥ z) hxy
    simpa only [Matrix.mulVec_mulVec, hV2, Matrix.one_mulVec] using h2
  · -- insert `V Vᴴ = 1` between the two factors
    calc Uᴴ * M * V = Uᴴ * W * (V * Vᴴ) * S * V := by
          rw [hV1, Matrix.mul_one, h.factor]
          simp only [Matrix.mul_assoc]
      _ = Uᴴ * W * V * (Vᴴ * S * V) := by simp only [Matrix.mul_assoc]

omit [DecidableEq m] in
/-- For positive definite `S` and nonzero `Y`, the trace of `Y S Yᴴ` has positive real part. -/
theorem trace_pos {S Y : Matrix m m ℂ} (hS : S.PosDef) (hY : Y ≠ 0) :
    0 < (Y * S * Yᴴ).trace.re := by
  -- each diagonal entry is the quadratic form of `S` on a conjugated row of `Y`
  have hd : ∀ i, (Y * S * Yᴴ) i i = star (star (Y i)) ⬝ᵥ (S *ᵥ star (Y i)) := by
    intro i
    rw [Matrix.mul_assoc]
    simp [Matrix.mul_apply, Matrix.mulVec, dotProduct]
  have hpos : ∀ i, Y i ≠ 0 → 0 < ((Y * S * Yᴴ) i i).re := by
    intro i hi
    have h := hS.dotProduct_mulVec_pos (star_ne_zero.mpr hi)
    rw [← hd i] at h
    simpa using (Complex.lt_def.mp h).1
  have hex : ∃ i, Y i ≠ 0 := by
    by_contra hc
    push Not at hc
    exact hY (funext hc)
  obtain ⟨i, hi⟩ := hex
  simp only [Matrix.trace, Matrix.diag_apply, Complex.re_sum]
  refine Finset.sum_pos' (fun j _ => ?_) ⟨i, Finset.mem_univ i, hpos i hi⟩
  by_cases hj : Y j = 0
  · rw [hd j, hj]
    simp
  · exact (hpos j hj).le

/-- Let `M = W S` with `W` unitary and `S` positive definite. Among all unitary matrices `X`, `W` is
the only one that maximises the real part of the trace of `Xᴴ M`. -/
theorem IsPolar.trace_lt {M W S X : Matrix m m ℂ} (h : IsPolar M W S)
    (hX : X ∈ unitaryGroup m ℂ) (hne : X ≠ W) :
    (Xᴴ * M).trace.re < (Wᴴ * M).trace.re := by
  have hX2 : Xᴴ * X = 1 := mem_unitaryGroup_iff'.mp hX
  have hW2 : Wᴴ * W = 1 := mem_unitaryGroup_iff'.mp h.unitary
  have hpos := trace_pos h.posDef (sub_ne_zero.mpr hne)
  -- expand the positive quantity `tr ((X - W) S (X - W)ᴴ)`
  have e : (X - W) * S * (X - W)ᴴ
      = X * S * Xᴴ - X * S * Wᴴ - W * S * Xᴴ + W * S * Wᴴ := by
    rw [conjTranspose_sub]
    noncomm_ring
  have t1 : (X * S * Xᴴ).trace = S.trace := by
    rw [trace_mul_cycle, hX2, Matrix.one_mul]
  have t2 : (W * S * Wᴴ).trace = S.trace := by
    rw [trace_mul_cycle, hW2, Matrix.one_mul]
  have t3 : (W * S * Xᴴ).trace = (Xᴴ * M).trace := by
    rw [trace_mul_comm, h.factor]
  have t4 : (X * S * Wᴴ).trace = star (W * S * Xᴴ).trace := by
    rw [← trace_conjTranspose, conjTranspose_mul, conjTranspose_mul,
      conjTranspose_conjTranspose, h.posDef.isHermitian.eq, Matrix.mul_assoc]
  have t5 : Wᴴ * M = S := by
    rw [h.factor, ← Matrix.mul_assoc, hW2, Matrix.one_mul]
  rw [e, trace_add, trace_sub, trace_sub, t1, t2, t4, t3] at hpos
  simp only [Complex.add_re, Complex.sub_re, Complex.star_def, Complex.conj_re] at hpos
  rw [t5]
  linarith

/-- In a factorisation `M = W S` with `W` unitary on the left and `S` positive definite on the
right, both factors are determined by `M`. -/
theorem IsPolar.unique {M W S W' S' : Matrix m m ℂ} (h : IsPolar M W S)
    (h' : IsPolar M W' S') : W = W' ∧ S = S' := by
  have hW : W = W' := by
    by_contra hne
    exact lt_asymm (h'.trace_lt h.unitary hne) (h.trace_lt h'.unitary (Ne.symm hne))
  subst hW
  have hW2 : Wᴴ * W = 1 := mem_unitaryGroup_iff'.mp h.unitary
  refine ⟨rfl, ?_⟩
  calc S = Wᴴ * (W * S) := by rw [← Matrix.mul_assoc, hW2, Matrix.one_mul]
    _ = Wᴴ * (W * S') := by rw [← h.factor, ← h'.factor]
    _ = S' := by rw [← Matrix.mul_assoc, hW2, Matrix.one_mul]

/-- On a closed loop of `N` links with overlap matrices `M k`, let `U k` be a unitary gauge change
with `U N = U 0`, and let each transformed overlap `(U k)ᴴ M k U (k + 1)` equal `W k S k` with `W k`
unitary and `S k` positive definite. The product of the determinants of the `W k` is the product of
the phases `det (M k) / |det (M k)|` of the original overlaps. -/
theorem loop_phase_gauge_invariant (N : ℕ) (M U W S : ℕ → Matrix m m ℂ)
    (hU : ∀ k, U k ∈ unitaryGroup m ℂ) (hloop : U N = U 0)
    (h : ∀ k < N, IsPolar ((U k)ᴴ * M k * U (k + 1)) (W k) (S k)) :
    ∏ k ∈ Finset.range N, (W k).det
      = ∏ k ∈ Finset.range N, (M k).det / (‖(M k).det‖ : ℂ) := by
  have step : ∀ k < N, (W k).det
      = star (U k).det * ((M k).det / (‖(M k).det‖ : ℂ)) * (U (k + 1)).det := by
    intro k hk
    rw [(h k hk).det_unitary_part.2, det_mul, det_mul, det_conjTranspose, norm_mul, norm_mul,
      norm_star, norm_det (hU k), norm_det (hU (k + 1)), one_mul, mul_one]
    ring
  have hne : (U 0).det ≠ 0 := by
    intro h0
    have h1 := star_det_mul_det (hU 0)
    simp [h0] at h1
  -- periodicity of the gauge lets the product be shifted by one link
  have shift : ∏ k ∈ Finset.range N, (U (k + 1)).det = ∏ k ∈ Finset.range N, (U k).det := by
    have e : (∏ k ∈ Finset.range N, (U (k + 1)).det) * (U 0).det
        = (∏ k ∈ Finset.range N, (U k).det) * (U N).det :=
      (Finset.prod_range_succ' (fun k => (U k).det) N).symm.trans
        (Finset.prod_range_succ (fun k => (U k).det) N)
    rw [hloop] at e
    exact mul_right_cancel₀ hne e
  have unit : (∏ k ∈ Finset.range N, star (U k).det) * ∏ k ∈ Finset.range N, (U k).det = 1 := by
    rw [← Finset.prod_mul_distrib]
    exact Finset.prod_eq_one fun k _ => star_det_mul_det (hU k)
  rw [Finset.prod_congr rfl (fun k hk => step k (Finset.mem_range.mp hk)),
    Finset.prod_mul_distrib, Finset.prod_mul_distrib, shift]
  linear_combination (∏ k ∈ Finset.range N, (M k).det / (‖(M k).det‖ : ℂ)) * unit

/-- An explicit complex 2 × 2 matrix with its unitary and positive definite factors. -/
theorem isPolar_witness :
    IsPolar !![0, Complex.I; 2, 0] !![0, Complex.I; 1, 0] (diagonal ![(2 : ℂ), 1]) := by
  refine ⟨?_, ?_, ?_⟩
  · rw [mem_unitaryGroup_iff', star_eq_conjTranspose]
    ext i j
    fin_cases i <;> fin_cases j <;> simp [Matrix.mul_apply, Fin.sum_univ_succ]
  · refine Matrix.PosDef.diagonal ?_
    intro i
    fin_cases i <;> simp
  · ext i j
    fin_cases i <;> fin_cases j <;> simp [Matrix.mul_apply, Fin.sum_univ_succ]

end OverlapPolar
```

```lean
#print axioms OverlapPolar.IsPolar.det_unitary_part
#print axioms OverlapPolar.IsPolar.gauge
#print axioms OverlapPolar.IsPolar.unique
#print axioms OverlapPolar.loop_phase_gauge_invariant
```

```
'OverlapPolar.IsPolar.det_unitary_part' depends on axioms: [propext, Classical.choice, Quot.sound]
'OverlapPolar.IsPolar.gauge' depends on axioms: [propext, Classical.choice, Quot.sound]
'OverlapPolar.IsPolar.unique' depends on axioms: [propext, Classical.choice, Quot.sound]
'OverlapPolar.loop_phase_gauge_invariant' depends on axioms: [propext, Classical.choice, Quot.sound]
```

## The derivation inside the Lean proofs

`star_det_mul_det` takes the determinant of $U^\dagger U = 1$. `norm_det` takes the norm of the result, which gives $|\det U|^2 = 1$, and rules out the root $-1$ because a norm is nonnegative.

In `IsPolar.det_positive_part`, the inequality $0 < \det S$ is one between complex numbers. `Complex.lt_def` splits it into a positive real part and a vanishing imaginary part, so $\det S$ equals its own modulus. `IsPolar.det_unitary_part` then divides $\det W\,\det S$ by $\det S$.

`IsPolar.gauge` proves the three fields of the structure in turn. The two `calc` blocks are the unitarity computation and the insertion of $VV^\dagger$. For positive definiteness, Mathlib's lemma asks that $x \mapsto Vx$ be injective, and this is shown by multiplying with $V^\dagger$.

`trace_pos` first identifies each diagonal entry of $YSY^\dagger$ with the quadratic form $v_i^\dagger S v_i$; the vector $v_i$ appears as `star (Y i)`. It then finds a nonzero row, and `Finset.sum_pos'` concludes from nonnegative terms of which one is positive.

`IsPolar.trace_lt` applies this to `X - W`. The equation `e` is the four-term expansion. The facts `t1` and `t2` reduce the outer traces to $\operatorname{tr} S$, `t3` and `t4` treat the cross terms, and `t5` is $W^\dagger M = S$. After taking real parts, `linarith` finishes. In `IsPolar.unique`, `lt_asymm` turns the two opposite strict inequalities into a contradiction, and cancelling $W$ then gives $S = S'$.

In the loop theorem, `step` is the formula for $\det W_k$ on a single link. `shift` proves $\prod_k u_{k+1} = \prod_k u_k$: it splits the product over $N+1$ points once at the first factor and once at the last, uses `hloop`, and cancels the nonzero $u_0$. `unit` is $\prod_k \overline{u_k}\,\prod_k u_k = 1$, and `linear_combination` multiplies it by the product of the original phases. For $N = 0$ both sides are empty products, equal to one.
